import Mathlib

/-!
# Pull-in and release of an electrostatic plate actuator

A rigid plate of area A hangs on a linear spring of constant k above a fixed electrode covered with a dielectric layer. The field is uniform in each layer, fringing is neglected, and the linear dielectric holds no free charge. The displacement x of the plate is counted from its unloaded position towards the electrode, and g is the air gap at x = 0. The length d is the thickness of the dielectric divided by its relative permittivity, vol is the magnitude of the voltage between plate and electrode, and ep is the vacuum permittivity. The open plate is in equilibrium where x(g + d − x)² equals ep·A·vol²/(2k). The ratio d/g is called b. For b < 2 and without adhesion, 27b²/(4(1 + b)³) is the square of the release voltage divided by the pull-in voltage.
-/

open Real

namespace PullInAndReleaseOfAn

/-- The electrostatic force minus the spring force on the open plate equals k/(g + d − x)² times the difference between ep·A·vol²/(2k) and x(g + d − x)². -/
theorem net_force_eq_stiffness_times_equilibrium_difference (x g d k A ep vol : ℝ) (hx : 0 < x) (hg : 0 < g) (hd : 0 < d) (hk : 0 < k) (hA : 0 < A)
    (hep : 0 < ep) (hvol : 0 < vol) (hne : 2 * (g + d - x) ^ 2 ≠ 0)
    (hne1 : (g + d - x) ^ 2 ≠ 0) :
    ep * A * vol ^ 2 / (2 * (g + d - x) ^ 2) - k * x = k * (ep * A * vol ^ 2 / (2 * k) - x * (g + d - x) ^ 2) / (g + d - x) ^ 2 := by
  grind

/-- The derivative of x(g + d − x)² with respect to the displacement x is (g + d − x)(g + d − 3x). -/
theorem deriv_equilibrium_function (x g d : ℝ) (hx : 0 < x) (hg : 0 < g) (hd : 0 < d) :
    deriv (fun x ↦ x * (g + d - x) ^ 2) x = (g + d - x) * (g + d - 3 * x) := by
  have hder : HasDerivAt (fun x ↦ x * (g + d - x) ^ 2) _ x :=
    (hasDerivAt_id' _).fun_mul (((hasDerivAt_id' _).const_sub (g + d)).fun_pow 2)
  rw [hder.deriv]
  ring

/-- At the displacement x = (g + d)/3, the function x(g + d − x)² has the value 4(g + d)³/27. -/
theorem equilibrium_function_at_one_third (g d : ℝ) (hg : 0 < g) (hd : 0 < d) :
    (g + d) / 3 * (g + d - (g + d) / 3) ^ 2 = 4 * (g + d) ^ 3 / 27 := by
  ring

/-- The difference between x(g + d − x)² and its value gd² at contact is the product of x − g and the quadratic x² − (g + 2d)x + d². -/
theorem equilibrium_function_sub_contact_value_factorization (x g d : ℝ) (hx : 0 < x) (hg : 0 < g) (hd : 0 < d) :
    x * (g + d - x) ^ 2 - g * d ^ 2 = (x - g) * (x ^ 2 - (g + 2 * d) * x + d ^ 2) := by
  ring

/-- One minus the expression 27b²/(4(1 + b)³) for the squared ratio of release to pull-in voltage equals (2 − b)²(1 + 4b)/(4(1 + b)³). -/
theorem one_sub_sq_release_pull_in_ratio_factorization (b : ℝ) (hb : 0 < b) :
    1 - 27 * b ^ 2 / (4 * (1 + b) ^ 3) = (2 - b) ^ 2 * (1 + 4 * b) / (4 * (1 + b) ^ 3) := by
  field_simp
  ring

end PullInAndReleaseOfAn
